import Mathlib

/-!
# Recess of a copper seed layer by diffusion: molar volume of the metal versus that of the salt

A copper seed layer between inert walls, one a ruthenium liner, dissolves as a salt, leaving a liquid-filled slit. The salt is saturated at the base, absent in the bulk, and moves by quasi-steady diffusion alone. The outer diffusion layer acts as an extra slit length Lx. The slit depth is dx, and x runs from the mouth (0) to the base (dx). Cx is the saturation concentration, Dx the diffusion coefficient, and Cx·(x + Lx)/(dx + Lx) the concentration profile. Vx is the molar volume of copper metal, Wx that of the solid salt (one copper atom per unit); tx and y are times. Copper conservation makes the recession speed Vx times the flux, giving the depth dsol; using Wx instead is a mistake and gives the wrong depth dwsol. Amounts and fluxes are per unit cross-section.
-/

open Real

namespace RecessOfACopperSeedLayer

/-- At the base of the slit, x = dx, the linear concentration profile takes the saturation value Cx. -/
theorem profile_equals_saturation_at_base (Cx Lx dx : ℝ) (hCx : 0 < Cx) (hLx : 0 < Lx) (hdx : 0 < dx) :
    Cx * (dx + Lx) / (dx + Lx) = Cx := by
  field_simp

/-- For the linear profile, Dx times the concentration gradient at any x > 0 equals the flux through the outer layer, Dx times the mouth concentration divided by Lx. -/
theorem slit_flux_equals_outer_layer_flux (x Dx Cx Lx dx : ℝ) (hx : 0 < x) (hDx : 0 < Dx) (hCx : 0 < Cx) (hLx : 0 < Lx)
    (hdx : 0 < dx) :
    Dx * deriv (fun x ↦ Cx * (x + Lx) / (dx + Lx)) x = Dx * (Cx * (0 + Lx) / (dx + Lx)) / Lx := by
  have hder : HasDerivAt (fun x ↦ Cx * (x + Lx) / (dx + Lx)) _ x :=
    (((hasDerivAt_id' _).add_const Lx).const_mul Cx).div_const (dx + Lx)
  rw [hder.deriv]
  field_simp
  ring

/-- The flux across the slit, Dx times the concentration drop from base to mouth divided by dx, equals Dx·Cx/(dx + Lx). -/
theorem slit_flux_in_terms_of_total_diffusion_length (Dx Cx Lx dx : ℝ) (hDx : 0 < Dx) (hCx : 0 < Cx) (hLx : 0 < Lx) (hdx : 0 < dx) :
    Dx * (Cx - Cx * (0 + Lx) / (dx + Lx)) / dx = Dx * Cx / (dx + Lx) := by
  field_simp
  ring

/-- At positive times the wrong depth dwsol = √(Lx² + 2·Dx·Cx·Wx·tx) − Lx satisfies the faulty rate law: its time derivative is the molar volume of the salt, Wx, times the flux Dx·Cx/(dwsol + Lx). -/
theorem wrong_depth_rate_is_salt_volume_times_flux (tx Dx Cx Wx Lx dwsol : ℝ) (htx : 0 < tx) (hDx : 0 < Dx) (hCx : 0 < Cx) (hWx : 0 < Wx)
    (hLx : 0 < Lx) (hne : dwsol + Lx ≠ 0)
    (edwsol : dwsol = √(Lx ^ 2 + 2 * Dx * Cx * Wx * tx) - Lx) :
    deriv (fun tx ↦ √(Lx ^ 2 + 2 * Dx * Cx * Wx * tx) - Lx) tx = Dx * Cx * Wx / (dwsol + Lx) := by
  subst edwsol
  have hder : HasDerivAt (fun tx ↦ √(Lx ^ 2 + 2 * Dx * Cx * Wx * tx) - Lx) _ tx :=
    ((((hasDerivAt_id' _).const_mul (2 * Dx * Cx * Wx)).const_add (Lx ^ 2)).sqrt (by positivity)).sub_const Lx
  rw [hder.deriv]
  ring

/-- The amount of copper dx·(1/Vx − 1/Wx), which the faulty rate law leaves unaccounted for at depth dx, would fill a length (Wx/Vx − 1)·dx as solid salt. -/
theorem slit_length_of_missing_copper_as_solid_salt (Vx Wx dx : ℝ) (hVx : 0 < Vx) (hWx : 0 < Wx) (hdx : 0 < dx) :
    Wx * dx * (1 / Vx - 1 / Wx) = (Wx / Vx - 1) * dx := by
  field_simp

/-- At positive times the depth dsol = √(Lx² + 2·Dx·Cx·Vx·tx) − Lx has a time derivative equal to the molar volume of the metal, Vx, times the flux Dx·Cx/(dsol + Lx). -/
theorem recess_depth_rate_is_metal_volume_times_flux (tx Dx Cx Vx Lx dsol : ℝ) (htx : 0 < tx) (hDx : 0 < Dx) (hCx : 0 < Cx) (hVx : 0 < Vx)
    (hLx : 0 < Lx) (hne : dsol + Lx ≠ 0)
    (edsol : dsol = √(Lx ^ 2 + 2 * Dx * Cx * Vx * tx) - Lx) :
    deriv (fun tx ↦ √(Lx ^ 2 + 2 * Dx * Cx * Vx * tx) - Lx) tx = Dx * Cx * Vx / (dsol + Lx) := by
  subst edsol
  have hder : HasDerivAt (fun tx ↦ √(Lx ^ 2 + 2 * Dx * Cx * Vx * tx) - Lx) _ tx :=
    ((((hasDerivAt_id' _).const_mul (2 * Dx * Cx * Vx)).const_add (Lx ^ 2)).sqrt (by positivity)).sub_const Lx
  rw [hder.deriv]
  ring

/-- The correct depth at time y·Wx/Vx equals the wrong depth at time y. -/
theorem wrong_depth_is_correct_depth_at_rescaled_time (y Dx Cx Vx Wx Lx : ℝ) (hy : 0 < y) (hDx : 0 < Dx) (hCx : 0 < Cx) (hVx : 0 < Vx)
    (hWx : 0 < Wx) (hLx : 0 < Lx) :
    √(Lx ^ 2 + 2 * Dx * Cx * Vx * (y * Wx / Vx)) - Lx = √(Lx ^ 2 + 2 * Dx * Cx * Wx * y) - Lx := by
  field_simp

end RecessOfACopperSeedLayer
